import Mathlib

/-!
# Snoek relaxation: orientation populations and solute strain under stress

A body-centred cubic crystal holds a dilute solute on octahedral sites, whose axes lie along the three cube axes. At fixed temperature T and uniform stress, the solute spreads over the three orientations by Boltzmann weights. Its strain is linear in the concentrations.

u1, u2 and u3 are the energies by which a given stress lowers the three orientations, divided by kT; t scales this stress. cc is the total number of solute atoms per host atom. l1 and l2 are the derivatives of strain with respect to the concentration of one orientation, along and across its site axis, both taken as positive. kap is v₀/(kT), with v₀ the volume per host atom. s is the stress: tension along one cube axis, or, for the shear, tension s along one cube axis with −s along a second.
-/

open Real

namespace SnoekRelaxationOrientationPopulationsAndSolute

/-- The equilibrium fraction of solute in the first orientation changes with the stress scale t, at t = 0, at the rate of one third of the difference between u1 and the mean of u1, u2 and u3. -/
theorem deriv_orientation_fraction_at_zero_stress (u1 u2 u3 : ℝ) :
    deriv (fun t ↦ exp (t * u1) / (exp (t * u1) + exp (t * u2) + exp (t * u3))) 0 = (u1 - (u1 + u2 + u3) / 3) / 3 := by
  have hder : HasDerivAt (fun t ↦ exp (t * u1) / (exp (t * u1) + exp (t * u2) + exp (t * u3))) _ 0 :=
    ((hasDerivAt_id' _).mul_const u1).exp.fun_div ((((hasDerivAt_id' _).mul_const u1).exp.fun_add ((hasDerivAt_id' _).mul_const u2).exp).fun_add ((hasDerivAt_id' _).mul_const u3).exp) (by positivity)
  rw [hder.deriv]
  field_simp
  ring

/-- Under tension along a cube axis, the equilibrium solute strain along that axis has the derivative 2/9 · cc · kap · (l1 − l2)² with respect to stress at zero stress. -/
theorem deriv_axial_solute_strain_at_zero_stress (l1 l2 kap cc : ℝ) (hl1 : 0 < l1) (hl2 : 0 < l2) (hkap : 0 < kap) (hcc : 0 < cc) :
    deriv (fun s ↦ cc * (l1 * exp (kap * s * l1) + 2 * l2 * exp (kap * s * l2)) / (exp (kap * s * l1) + 2 * exp (kap * s * l2))) 0 = 2 / 9 * cc * kap * (l1 - l2) ^ 2 := by
  have hder : HasDerivAt (fun s ↦ cc * (l1 * exp (kap * s * l1) + 2 * l2 * exp (kap * s * l2)) / (exp (kap * s * l1) + 2 * exp (kap * s * l2))) _ 0 :=
    ((((((hasDerivAt_id' _).const_mul kap).mul_const l1).exp.const_mul l1).fun_add ((((hasDerivAt_id' _).const_mul kap).mul_const l2).exp.const_mul (2 * l2))).const_mul cc).fun_div ((((hasDerivAt_id' _).const_mul kap).mul_const l1).exp.fun_add ((((hasDerivAt_id' _).const_mul kap).mul_const l2).exp.const_mul 2)) (by positivity)
  rw [hder.deriv]
  field_simp
  ring

/-- Under tension along a cube axis, the equilibrium solute strain along another cube axis has the derivative −1/9 · cc · kap · (l1 − l2)² with respect to stress at zero stress. -/
theorem deriv_transverse_solute_strain_at_zero_stress (l1 l2 kap cc : ℝ) (hl1 : 0 < l1) (hl2 : 0 < l2) (hkap : 0 < kap) (hcc : 0 < cc) :
    deriv (fun s ↦ cc * (l2 * exp (kap * s * l1) + (l1 + l2) * exp (kap * s * l2)) / (exp (kap * s * l1) + 2 * exp (kap * s * l2))) 0 = (-(1 / 9)) * cc * kap * (l1 - l2) ^ 2 := by
  have hder : HasDerivAt (fun s ↦ cc * (l2 * exp (kap * s * l1) + (l1 + l2) * exp (kap * s * l2)) / (exp (kap * s * l1) + 2 * exp (kap * s * l2))) _ 0 :=
    ((((((hasDerivAt_id' _).const_mul kap).mul_const l1).exp.const_mul l2).fun_add ((((hasDerivAt_id' _).const_mul kap).mul_const l2).exp.const_mul (l1 + l2))).const_mul cc).fun_div ((((hasDerivAt_id' _).const_mul kap).mul_const l1).exp.fun_add ((((hasDerivAt_id' _).const_mul kap).mul_const l2).exp.const_mul 2)) (by positivity)
  rw [hder.deriv]
  field_simp
  ring

/-- With stress s along one cube axis and −s along a second, the equilibrium solute strain along the first minus that along the second has the derivative 2/3 · cc · kap · (l1 − l2)² with respect to s at zero stress. -/
theorem deriv_solute_strain_difference_under_shear_at_zero_stress (l1 l2 kap cc : ℝ) (hl1 : 0 < l1) (hl2 : 0 < l2) (hkap : 0 < kap) (hcc : 0 < cc) :
    deriv (fun s ↦ cc * (l1 - l2) * (exp (kap * s * (l1 - l2)) - exp ((-kap) * s * (l1 - l2))) / (exp (kap * s * (l1 - l2)) + exp ((-kap) * s * (l1 - l2)) + 1)) 0 = 2 / 3 * cc * kap * (l1 - l2) ^ 2 := by
  have hder : HasDerivAt (fun s ↦ cc * (l1 - l2) * (exp (kap * s * (l1 - l2)) - exp ((-kap) * s * (l1 - l2))) / (exp (kap * s * (l1 - l2)) + exp ((-kap) * s * (l1 - l2)) + 1)) _ 0 :=
    (((((hasDerivAt_id' _).const_mul kap).mul_const (l1 - l2)).exp.fun_sub (((hasDerivAt_id' _).const_mul (-kap)).mul_const (l1 - l2)).exp).const_mul (cc * (l1 - l2))).fun_div (((((hasDerivAt_id' _).const_mul kap).mul_const (l1 - l2)).exp.fun_add (((hasDerivAt_id' _).const_mul (-kap)).mul_const (l1 - l2)).exp).add_const 1) (by positivity)
  rw [hder.deriv]
  simp
  ring

end SnoekRelaxationOrientationPopulationsAndSolute
